import Mathlib

/-!
# The lasso prediction bound and a factor of two in the penalty

In the linear model y = Xβ + ε with n observations, columns satisfy ‖Xⱼ‖² = n, and z = Xᵀε/n. An estimate b has prediction error M = ‖X(b − β)‖²/n. The penalty coefficient is L > 0. Two objectives are compared: G(b) = ‖y − Xb‖²/n + L‖b‖₁ and F(b) = ‖y − Xb‖²/(2n) + L‖b‖₁.

For β = 0, u is the value given to a single coefficient, e1 and e2 are the noise values when n = 2, and g = zⱼ − L/2 > 0 is the excess of zⱼ over the threshold L/2.

For general β, nb = ‖b‖₁ and nt = ‖β‖₁, both taken positive. If every |zⱼ| ≤ L, then zᵀ(b − β) ≤ L(nb + nt). Comparing a minimizer b with β bounds M/2 by this noise term plus (L/2)(nt − nb) for G, or plus L(nt − nb) for F. These inequalities are taken as premises.
-/

open Real

namespace TheLassoPredictionBoundAndA

/-- For two observations of pure noise and the column (1, −1), moving the coefficient from 0 to u changes the mean squared residual by u² − 2uzⱼ, where zⱼ = (e1 − e2)/2. -/
theorem mean_squared_residual_change_two_observations (e1 e2 u : ℝ) :
    ((e1 - u) ^ 2 + (e2 + u) ^ 2 - e1 ^ 2 - e2 ^ 2) / 2 = u ^ 2 - 2 * u * (e1 - e2) / 2 := by
  ring

/-- For zⱼ = L/2 + g, the change u² − 2zⱼu + L|u| of the objective G, evaluated at u = g, equals −g². -/
theorem objective_change_above_threshold_eq_neg_excess_sq (L g : ℝ) (hL : 0 < L) (hg : 0 < g) :
    g ^ 2 - 2 * (L / 2 + g) * g + L * g = -g ^ 2 := by
  ring

/-- For the objective G, twice the sum of the noise term and the penalty term, the expression bounding M, equals L‖b‖₁ + 3L‖β‖₁. -/
theorem half_penalty_bound_retains_estimate_norm (L nb nt : ℝ) (hL : 0 < L) (hnb : 0 < nb) (hnt : 0 < nt) :
    2 * (L * (nb + nt) + L / 2 * (nt - nb)) = L * nb + 3 * L * nt := by
  ring

/-- For the objective F, twice the sum of the noise term and the penalty term, the expression bounding M, equals 4L‖β‖₁. The terms in ‖b‖₁ cancel. -/
theorem full_penalty_bound_cancels_estimate_norm (L nb nt : ℝ) (hL : 0 < L) (hnb : 0 < nb) (hnt : 0 < nt) :
    2 * (L * (nb + nt) + L * (nt - nb)) = 4 * L * nt := by
  ring

end TheLassoPredictionBoundAndA
